import Mathlib

/-!
# Photoionisation and photoquenching of an EL2-type centre

An EL2-type centre in GaAs₁₋ₓPₓ has a neutral, an ionised and a metastable state. Under uniform, constant illumination, a neutral centre loses an electron to the conduction band at the rate sn, an ionised one takes an electron from the valence band at the rate sp, and a neutral one becomes metastable at the rate ss. A metastable centre returns to the neutral state thermally at the rate r. Free carriers are not recaptured, the normal states (neutral and ionised) exchange no carriers thermally, and light does not empty the metastable state. All centres start neutral, and ionisation is fast compared with ss and r.

The time since the start of illumination is t. The ionised fraction of all centres during the fast stage, with none yet metastable, is pt. On the slow scale, mt is the metastable fraction of all centres, and gs = ss·sp/(sn + sp) is the rate at which normal centres become metastable.
-/

open Real

namespace PhotoionisationAndPhotoquenchingOfAnEl

/-- An ionised fraction that follows sn/(sn + sp) · (1 − exp(−(sn + sp)t)) changes at the rate of ionisation of the neutral centres minus the rate of neutralisation of the ionised ones. -/
theorem ionised_fraction_satisfies_fast_rate_equation (sn sp t pt : ℝ) (hsn : 0 < sn) (hsp : 0 < sp) (ht : 0 < t)
    (ept : pt = sn / (sn + sp) * (1 - exp ((-(sn + sp)) * t))) :
    deriv (fun t ↦ sn / (sn + sp) * (1 - exp ((-(sn + sp)) * t))) t = sn * (1 - pt) - sp * pt := by
  subst ept
  have hder : HasDerivAt (fun t ↦ sn / (sn + sp) * (1 - exp ((-(sn + sp)) * t))) _ t :=
    (((hasDerivAt_id' _).const_mul (-(sn + sp))).exp.const_sub 1).const_mul (sn / (sn + sp))
  rw [hder.deriv]
  field_simp
  ring

/-- A metastable fraction that follows gs/(gs + r) · (1 − exp(−(gs + r)t)) changes at the rate of transfer from the normal centres minus the rate of thermal return. -/
theorem metastable_fraction_satisfies_slow_rate_equation (sn sp ss r t gs mt : ℝ) (hsn : 0 < sn) (hsp : 0 < sp) (hss : 0 < ss) (hr : 0 < r)
    (ht : 0 < t) (egs : gs = ss * sp / (sn + sp))
    (emt : mt = gs / (gs + r) * (1 - exp ((-(gs + r)) * t))) :
    deriv (fun t ↦ ss * sp / (sn + sp) / (ss * sp / (sn + sp) + r) * (1 - exp ((-(ss * sp / (sn + sp) + r)) * t))) t = gs * (1 - mt) - r * mt := by
  subst emt egs
  have hder : HasDerivAt (fun t ↦ ss * sp / (sn + sp) / (ss * sp / (sn + sp) + r) * (1 - exp ((-(ss * sp / (sn + sp) + r)) * t))) _ t :=
    (((hasDerivAt_id' _).const_mul (-(ss * sp / (sn + sp) + r))).exp.const_sub 1).const_mul (ss * sp / (sn + sp) / (ss * sp / (sn + sp) + r))
  rw [hder.deriv]
  field_simp
  ring

end PhotoionisationAndPhotoquenchingOfAnEl
